import Mathlib

/-!
# Algebraic steps for the Darling–Dennison constant of a bent XY₂ molecule

For a bent symmetric XY₂ molecule at J = 0, the Darling–Dennison constant K₁₁₃₃ is four times the coefficient of (a₁†)²a₃² in the second-order effective Hamiltonian. The symmetric and antisymmetric stretches (modes 1, 3) share the harmonic wavenumber ww = ω; the bend (mode 2) has wb = ω₂. Fermi resonances are excluded. The φ are potential derivatives in dimensionless normal coordinates, and gₖₗₘ = φₖₗₘ/(4√2). In the stretch contribution, x = φ₁₁₁ and y = φ₁₃₃.

A check uses two identical uncoupled Morse bonds, each with potential ω(1−exp(−βs))²/(2β²) in a dimensionless coordinate s, where bt = β. Their force constants φ₁₁₁ = φ₁₃₃ = −3ωβ/√2 and φ₁₁₃₃ = 7ωβ²/2 and bond levels Eₙ = ω(n+½) − χ(n+½)², with χ = ωβ²/2, are taken as given, as are the perturbation expressions. In the theorem on these levels, x = χ.
-/

open Real

namespace AlgebraicStepsForTheDarlingDennison

/-- For positive ω and ω₂ with ω₂ ≠ 2ω, the reciprocal energy denominators of the two paths through the bend combine as 1/(2ω − ω₂) − 1/(2ω + ω₂) = 2ω₂/(4ω² − ω₂²). -/
theorem bend_path_denominators_combine (ww wb : ℝ) (hww : 0 < ww) (hwb : 0 < wb) (hne : 2 * ww - wb ≠ 0)
    (hne1 : 4 * ww ^ 2 - wb ^ 2 ≠ 0) :
    1 / (2 * ww - wb) - 1 / (2 * ww + wb) = 2 * wb / (4 * ww ^ 2 - wb ^ 2) := by
  grind

/-- For positive φ₁₁₁, φ₁₃₃ and ω, the stretch contribution (4/ω)(⅔g₁₁₁g₁₃₃ − 4g₁₃₃²) to K₁₁₃₃, with each product of two g written as the product of the φ over 32, equals φ₁₁₁φ₁₃₃/(12ω) − φ₁₃₃²/(2ω). -/
theorem stretch_contribution_in_cubic_force_constants (x y ww : ℝ) (hx : 0 < x) (hy : 0 < y) (hww : 0 < ww) :
    4 / ww * (2 / 3 * x * y / 32 - 4 * y ^ 2 / 32) = x * y / (12 * ww) - y ^ 2 / (2 * ww) := by
  ring

/-- With the force constants of two uncoupled Morse bonds, the sum φ₁₁₃₃/4 + φ₁₁₁φ₁₃₃/(12ω) − φ₁₃₃²/(2ω) of the quartic and stretch contributions to K₁₁₃₃ equals −2(ωβ²/2), that is, −2χ. -/
theorem morse_quartic_and_stretch_terms_sum_to_neg_two_chi (ww bt : ℝ) (hww : 0 < ww) (hbt : 0 < bt) :
    7 * ww * bt ^ 2 / 2 / 4 + (3 * ww * bt / √2) ^ 2 / (12 * ww) - (3 * ww * bt / √2) ^ 2 / (2 * ww) = (-2) * (ww * bt ^ 2 / 2) := by
  field_simp
  rw [Real.sq_sqrt (by positivity)]
  ring

/-- The Morse levels satisfy (E₂ + E₀ − 2E₁)/2 = −χ: the energy with two quanta in one bond minus the energy with one quantum in each bond, halved, is −χ. -/
theorem morse_levels_half_second_difference_eq_neg_chi (x ww : ℝ) (hx : 0 < x) (hww : 0 < ww) :
    (ww * 5 / 2 - x * (5 / 2) ^ 2 + (ww / 2 - x * (1 / 2) ^ 2) - 2 * (ww * 3 / 2 - x * (3 / 2) ^ 2)) / 2 = -x := by
  ring

end AlgebraicStepsForTheDarlingDennison
